import Mathlib

/-!
# Class E amplifier: switch voltage and load branch waveforms

In a class E amplifier, a choke feeds a constant current Js into a node joined to ground by an ideal switch, a capacitor C, and a series load branch with resistance Rs and net reactance Xs at the angular switching frequency ω. Derivatives are with respect to the phase th = ωt, and bs = ωC. The load current is taken as sinusoidal: io = As·sin(th) + Bs·cos(th). While the switch is open (0 < th < π), the initially empty capacitor carries Js − io, and the switch voltage is v = (Js·th + As·(cos(th) − 1) − Bs·sin(th))/bs. Class E operation requires zero voltage and zero slope at closing. The dimensionless voltage and current shapes are g and w. Wherever they occur as variables, th, Js, As, Bs, bs, Rs and Xs are assumed positive.
-/

open Real

namespace ClassEAmplifierSwitchVoltageAnd

/-- The open-switch voltage v satisfies bs·dv/dth = Js − io: the capacitor current is the choke current minus the load current. -/
theorem switch_voltage_satisfies_capacitor_equation (th As Bs Js bs io : ℝ) (hth : 0 < th) (hAs : 0 < As) (hBs : 0 < Bs) (hJs : 0 < Js)
    (hbs : 0 < bs) (eio : io = As * sin th + Bs * cos th) :
    bs * deriv (fun th ↦ (Js * th + As * (cos th - 1) - Bs * sin th) / bs) th = Js - io := by
  subst eio
  have hder : HasDerivAt (fun th ↦ (Js * th + As * (cos th - 1) - Bs * sin th) / bs) _ th :=
    ((((hasDerivAt_id' _).const_mul Js).fun_add (((hasDerivAt_id' _).cos.sub_const 1).const_mul As)).fun_sub ((hasDerivAt_id' _).sin.const_mul Bs)).div_const bs
  rw [hder.deriv]
  field_simp
  ring

/-- The voltage v is zero at th = 0, when the switch opens. This is written as v(0) + 1 = 1. -/
theorem switch_voltage_zero_at_opening (As Bs Js bs : ℝ) (hAs : 0 < As) (hBs : 0 < Bs) (hJs : 0 < Js) (hbs : 0 < bs) :
    (Js * 0 + As * (cos 0 - 1) - Bs * sin 0) / bs + 1 = 1 := by
  norm_num

/-- At th = π, when the switch closes, the voltage v equals (π·Js − 2·As)/bs. -/
theorem switch_voltage_at_closing (As Bs Js bs : ℝ) (hAs : 0 < As) (hBs : 0 < Bs) (hJs : 0 < Js) (hbs : 0 < bs) :
    (Js * π + As * (cos π - 1) - Bs * sin π) / bs = (π * Js - 2 * As) / bs := by
  simp
  ring

/-- At th = π, the slope dv/dth of the open-switch voltage equals (Js + Bs)/bs. -/
theorem switch_voltage_slope_at_closing (As Bs Js bs : ℝ) (hAs : 0 < As) (hBs : 0 < Bs) (hJs : 0 < Js) (hbs : 0 < bs) :
    deriv (fun th ↦ (Js * th + As * (cos th - 1) - Bs * sin th) / bs) π = (Js + Bs) / bs := by
  have hder : HasDerivAt (fun th ↦ (Js * th + As * (cos th - 1) - Bs * sin th) / bs) _ π :=
    ((((hasDerivAt_id' _).const_mul Js).fun_add (((hasDerivAt_id' _).cos.sub_const 1).const_mul As)).fun_sub ((hasDerivAt_id' _).sin.const_mul Bs)).div_const bs
  rw [hder.deriv]
  norm_num

/-- With the class E values π·Js/2 and −Js in place of As and Bs, the expression for v equals Js·g/bs, where g = th + (π/2)(cos th − 1) + sin th. -/
theorem switch_voltage_with_class_e_coefficients (th Js bs g : ℝ) (hth : 0 < th) (hJs : 0 < Js) (hbs : 0 < bs)
    (eg : g = th + π / 2 * (cos th - 1) + sin th) :
    (Js * th + π * Js / 2 * (cos th - 1) - (-Js) * sin th) / bs = Js * g / bs := by
  subst eg
  ring

/-- The derivative of the voltage shape g = th + (π/2)(cos th − 1) + sin th is the current shape w = 1 + cos th − (π/2) sin th. -/
theorem voltage_shape_derivative_eq_current_shape (th w : ℝ) (hth : 0 < th) (ew : w = 1 + cos th - π / 2 * sin th) :
    deriv (fun th ↦ th + π / 2 * (cos th - 1) + sin th) th = w := by
  subst ew
  have hder : HasDerivAt (fun th ↦ th + π / 2 * (cos th - 1) + sin th) _ th :=
    ((hasDerivAt_id' _).fun_add (((hasDerivAt_id' _).cos.sub_const 1).const_mul (π / 2))).fun_add (hasDerivAt_id' _).sin
  rw [hder.deriv]
  ring

/-- The fundamental voltage across the load branch, Rs·io + Xs·d(io)/dth, has the sine coefficient Rs·As − Xs·Bs and the cosine coefficient Rs·Bs + Xs·As. -/
theorem load_branch_voltage_sine_cosine_components (th As Bs Rs Xs io : ℝ) (hth : 0 < th) (hAs : 0 < As) (hBs : 0 < Bs) (hRs : 0 < Rs)
    (hXs : 0 < Xs) (eio : io = As * sin th + Bs * cos th) :
    Rs * io + Xs * deriv (fun th ↦ As * sin th + Bs * cos th) th = (Rs * As - Xs * Bs) * sin th + (Rs * Bs + Xs * As) * cos th := by
  subst eio
  have hder : HasDerivAt (fun th ↦ As * sin th + Bs * cos th) _ th :=
    ((hasDerivAt_id' _).sin.const_mul As).fun_add ((hasDerivAt_id' _).cos.const_mul Bs)
  rw [hder.deriv]
  ring

end ClassEAmplifierSwitchVoltageAnd
